import Mathlib

/-!
# Swing of a p-type Schottky-barrier transistor beyond flat band

In a model p-type Schottky-barrier transistor, holes pass the source barrier only where it is at most d_t thick. The band edge is fixed at the source and relaxes exponentially, with screening length λ, to its channel value, which shifts one-to-one with the gate voltage. The swing S is the gate-voltage change per decade of current. For Boltzmann carriers, S is S₀ = ln(10)·kT/q below flat band and S₀/(1 − exp(−a)) beyond it, with a = d_t/λ.

The coupling c1 = 1 − exp(−a) is the lowering of the effective barrier per unit of channel band shift beyond flat band. A gate-voltage window starts U₁ below flat band and ends U₂ beyond it, with r = U₂/U₁. The average swing over this window is S₀(1 + r)/(1 + c1·r).
-/

open Real

namespace SwingOfAPTypeSchottky

/-- Beyond flat band, the derivative of ln(S/S₀) with respect to ln λ at fixed d_t, written as −a times the derivative with respect to a, equals a/(exp(a) − 1). -/
theorem log_swing_deriv_log_screening_length (a : ℝ) (ha : 0 < a) (hne : 1 - exp (-a) ≠ 0) (hne1 : exp a - 1 ≠ 0) :
    (-a) * deriv (fun a ↦ log (1 / (1 - exp (-a)))) a = a / (exp a - 1) := by
  have hder : HasDerivAt (fun a ↦ log (1 / (1 - exp (-a)))) _ a :=
    ((hasDerivAt_const _ 1).fun_div ((hasDerivAt_id' _).fun_neg.exp.const_sub 1) hne).log (by positivity)
  rw [hder.deriv]
  simp only [Real.exp_add, Real.exp_sub, Real.exp_neg]
  field_simp
  ring

/-- The average swing in units of S₀, (1 + r)/(1 + c1·r), has the derivative 1 − c1 with respect to r at r = 0. -/
theorem average_swing_deriv_at_flat_band (c1 : ℝ) (hc1 : 0 < c1) (hne : 1 + c1 * 0 ≠ 0) :
    deriv (fun r ↦ (1 + r) / (1 + c1 * r)) 0 = 1 - c1 := by
  have hder : HasDerivAt (fun r ↦ (1 + r) / (1 + c1 * r)) _ 0 :=
    ((hasDerivAt_id' _).const_add 1).fun_div (((hasDerivAt_id' _).const_mul c1).const_add 1) (by positivity)
  rw [hder.deriv]
  ring

end SwingOfAPTypeSchottky
